import Mathlib

/-!
# Algebraic steps towards a precision bound for an etch rate measured from interference fringes

A transparent film etched at constant rate produces reflectance fringes, modelled as a sinusoid of phase θₖ=ωuₖ+φ (0<ω<π) plus independent Gaussian noise. There are m samples with centred index uₖ, and S=Σuₖ²=m(m²−1)/12. The Fisher matrix for (ω,φ) contains e₀=Σcos(2θₖ)/m, e₁=Σuₖcos(2θₖ)/√(mS) and e₂=Σuₖ²cos(2θₖ)/S. Summation by parts, taken as given here, yields |e₀|≤1/(m·sinω), |e₁|≤(m−1)/(√(mS)·sinω) and |e₂|≤(m−1)²/(2S·sinω).

In the first theorem, a and b stand for the Fresnel amplitude coefficients of the upper and lower interfaces, and z for the round-trip phase factor. That theorem takes all three as positive reals, whereas for the film a and b are negative and z is complex.

In the last theorem, z is 1/(m·sinω). For z<1, 12z²/(1−z) bounds the term e₁²/(1−e₀) that the unknown phase φ introduces into the Cramér–Rao bound.
-/

open Real

namespace AlgebraicStepsTowardsAPrecisionBound

/-- For positive real a, b and z, the expression a + (1−a²)bz/(1+abz), which has the form of the direct reflection plus the summed multiple reflections, equals (a+bz)/(1+abz). -/
theorem multiple_reflection_sum_as_single_fraction_for_positive_reals (a b z : ℝ) (ha : 0 < a) (hb : 0 < b) (hz : 0 < z) :
    a + (1 - a ^ 2) * b * z / (1 + a * b * z) = (a + b * z) / (1 + a * b * z) := by
  field_simp
  ring

/-- For m > 0 and mS ≠ 0, the factor (m−1)²/(mS), which multiplies 1/sin²ω in the bound on e₁², equals 12(m−1)/(m²(m+1)). -/
theorem squared_linear_weight_bound_factor_simplifies (m : ℝ) (hm : 0 < m) (hne : m * m * (m ^ 2 - 1) / 12 ≠ 0) :
    (m - 1) ^ 2 / (m * m * (m ^ 2 - 1) / 12) = 12 * (m - 1) / (m ^ 2 * (m + 1)) := by
  grind

/-- For m > 0 and S ≠ 0, the factor (m−1)²/(2S), which multiplies 1/sin ω in the bound on |e₂|, equals 6(m−1)/(m(m+1)). -/
theorem quadratic_weight_bound_factor_simplifies (m : ℝ) (hm : 0 < m) (hne : m * (m ^ 2 - 1) / 12 ≠ 0) :
    (m - 1) ^ 2 / 2 / (m * (m ^ 2 - 1) / 12) = 6 * (m - 1) / (m * (m + 1)) := by
  grind

/-- For z > 0 and z ≠ 1, the difference between z and the expression 12z²/(1−z), used to bound the unknown-phase term, equals z(1−13z)/(1−z). -/
theorem margin_over_phase_coupling_bound_factorises (z : ℝ) (hz : 0 < z) (hne : 1 - z ≠ 0) :
    z - 12 * z ^ 2 / (1 - z) = z * (1 - 13 * z) / (1 - z) := by
  field_simp
  ring

end AlgebraicStepsTowardsAPrecisionBound
